import Mathlib

/-!
# Stopping and path length of an ion in a three-component compound

An ion slows down continuously in an amorphous compound of three components. Stopping power is the positive energy loss per path length, −dE/dx, and the stopping powers of the components add. At one fixed ion energy, s1, s2 and s3 are the stopping powers of the components, so that s1 + s2 + s3 is that of the compound. The lengths r1, r2 and r3 are the total path lengths of the same ion, from the same entry energy, in targets that contain only component 1, 2 or 3 at the atomic density it has in the compound. Their harmonic combination is rh = 1/(1/r1 + 1/r2 + 1/r3). The numbers w1 and w2 are constant, dimensionless weights of components 1 and 2; component 3 has the weight 1 − w1 − w2.
-/

open Real

namespace StoppingAndPathLengthOfAn

/-- At a fixed energy, the sum of the squared weights, each divided by the stopping power of its component, minus the reciprocal stopping power of the compound, equals a sum of three terms. Each term is the squared difference between a component's weight and its fraction of the compound's stopping power, divided by that component's stopping power. -/
theorem weighted_reciprocal_stopping_sub_compound_eq_sum_squares (s1 s2 s3 w1 w2 : ℝ) (hs1 : 0 < s1) (hs2 : 0 < s2) (hs3 : 0 < s3) (hw1 : 0 < w1)
    (hw2 : 0 < w2) :
    w1 ^ 2 / s1 + w2 ^ 2 / s2 + (1 - w1 - w2) ^ 2 / s3 - 1 / (s1 + s2 + s3) = (w1 - s1 / (s1 + s2 + s3)) ^ 2 / s1 + (w2 - s2 / (s1 + s2 + s3)) ^ 2 / s2 + (1 - w1 - w2 - s3 / (s1 + s2 + s3)) ^ 2 / s3 := by
  field_simp
  ring

/-- The sum of the single-component path lengths, each multiplied by its squared weight, minus their harmonic combination rh, equals a sum of three terms. Each term is the squared difference between a component's weight and the ratio of rh to that component's path length, multiplied by that path length. -/
theorem weighted_ranges_sub_harmonic_range_eq_sum_squares (w1 w2 r1 r2 r3 rh : ℝ) (hw1 : 0 < w1) (hw2 : 0 < w2) (hr1 : 0 < r1) (hr2 : 0 < r2)
    (hr3 : 0 < r3) (erh : rh = 1 / (1 / r1 + 1 / r2 + 1 / r3)) :
    r1 * (w1 - rh / r1) ^ 2 + r2 * (w2 - rh / r2) ^ 2 + r3 * (1 - w1 - w2 - rh / r3) ^ 2 = w1 ^ 2 * r1 + w2 ^ 2 * r2 + (1 - w1 - w2) ^ 2 * r3 - rh := by
  subst erh
  field_simp
  ring

end StoppingAndPathLengthOfAn
